import Mathlib

/-!
# Steady height of the melting front in quasi-mono silicon casting

A silicon charge on a seed crystal is melted from above. Heat moves by one-dimensional conduction, with constant conductivities ka (solid) and kb (melt); fluxes count positive downward. Hs is the total height, a the bottom undercooling and b the top superheat. x is height above the bottom, sf a trial front height, Zs = Hs·ka·a/(ka·a+kb·b) the steady front height, zz a chosen steady height, w the front's distance above zz, and dd a common rise of both boundary temperatures. Neglecting heat capacity, the temperature relative to the melting point is −a+a·x/sf in the solid and b·(x−sf)/(Hs−sf) in the melt. Ap and Bp stand for ka·a and kb·b. Among temperature profiles with these boundary temperatures, the height integral of the squared flux has minimum (Ap+Bp)²/Hs, and is at least Ap²/sf+Bp²/(Hs−sf) if the profile reaches the melting point at sf.
-/

open Real

namespace SteadyHeightOfTheMeltingFront

/-- For the linear temperature profiles with the front at sf, the downward flux in the solid minus that in the melt equals −(ka·a + kb·b)(sf − Zs)/(sf(Hs − sf)). -/
theorem flux_imbalance_at_trial_front (x sf Hs a b ka kb Zs : ℝ) (hx : 0 < x) (hsf : 0 < sf) (hHs : 0 < Hs) (ha : 0 < a)
    (hb : 0 < b) (hka : 0 < ka) (hkb : 0 < kb) (hne : Hs - sf ≠ 0)
    (hne1 : sf * (Hs - sf) ≠ 0) (eZs : Zs = Hs * ka * a / (ka * a + kb * b)) :
    ka * deriv (fun x ↦ (-a) + a * x / sf) x - kb * deriv (fun x ↦ b * (x - sf) / (Hs - sf)) x = (-(ka * a + kb * b)) * (sf - Zs) / (sf * (Hs - sf)) := by
  subst eZs
  have hder1 : HasDerivAt (fun x ↦ (-a) + a * x / sf) _ x :=
    (((hasDerivAt_id' _).const_mul a).div_const sf).const_add (-a)
  have hder2 : HasDerivAt (fun x ↦ b * (x - sf) / (Hs - sf)) _ x :=
    (((hasDerivAt_id' _).sub_const sf).const_mul b).div_const (Hs - sf)
  rw [hder1.deriv, hder2.deriv]
  field_simp
  ring

/-- With the front at Zs, the flux ka·a/Zs through the solid equals (ka·a + kb·b)/Hs. -/
theorem solid_flux_at_steady_height (Hs a b ka kb Zs : ℝ) (hHs : 0 < Hs) (ha : 0 < a) (hb : 0 < b) (hka : 0 < ka)
    (hkb : 0 < kb) (eZs : Zs = Hs * ka * a / (ka * a + kb * b)) :
    ka * a / Zs = (ka * a + kb * b) / Hs := by
  subst eZs
  field_simp

/-- With the front at Zs, the flux kb·b/(Hs − Zs) through the melt equals (ka·a + kb·b)/Hs. -/
theorem melt_flux_at_steady_height (Hs a b ka kb Zs : ℝ) (hHs : 0 < Hs) (ha : 0 < a) (hb : 0 < b) (hka : 0 < ka)
    (hkb : 0 < kb) (hne : Hs - Zs ≠ 0) (eZs : Zs = Hs * ka * a / (ka * a + kb * b)) :
    kb * b / (Hs - Zs) = (ka * a + kb * b) / Hs := by
  subst eZs
  field_simp
  ring

/-- Inserting the undercooling (kb/ka)·zz/(Hs − zz)·b into the formula for the steady front height gives the chosen height zz. -/
theorem undercooling_for_chosen_height (Hs b ka kb zz : ℝ) (hHs : 0 < Hs) (hb : 0 < b) (hka : 0 < ka) (hkb : 0 < kb)
    (hzz : 0 < zz) (hne : ka * (kb / ka * zz / (Hs - zz) * b) + kb * b ≠ 0)
    (hne1 : Hs - zz ≠ 0) :
    Hs * ka * (kb / ka * zz / (Hs - zz) * b) / (ka * (kb / ka * zz / (Hs - zz) * b) + kb * b) = zz := by
  grind

/-- The derivative of the steady front height with respect to the bottom undercooling a is Zs(Hs − Zs)/(Hs·a). -/
theorem height_derivative_in_undercooling (Hs a b ka kb Zs : ℝ) (hHs : 0 < Hs) (ha : 0 < a) (hb : 0 < b) (hka : 0 < ka)
    (hkb : 0 < kb) (eZs : Zs = Hs * ka * a / (ka * a + kb * b)) :
    deriv (fun a ↦ Hs * ka * a / (ka * a + kb * b)) a = Zs * (Hs - Zs) / (Hs * a) := by
  subst eZs
  have hder : HasDerivAt (fun a ↦ Hs * ka * a / (ka * a + kb * b)) _ a :=
    ((hasDerivAt_id' _).const_mul (Hs * ka)).fun_div (((hasDerivAt_id' _).const_mul ka).add_const (kb * b)) (by positivity)
  rw [hder.deriv]
  field_simp

/-- Written in terms of the superheat b, the derivative of the steady front height with respect to the undercooling a is ka(Hs − Zs)²/(kb·Hs·b). -/
theorem height_derivative_in_undercooling_via_superheat (Hs a b ka kb Zs : ℝ) (hHs : 0 < Hs) (ha : 0 < a) (hb : 0 < b) (hka : 0 < ka)
    (hkb : 0 < kb) (eZs : Zs = Hs * ka * a / (ka * a + kb * b)) :
    deriv (fun a ↦ Hs * ka * a / (ka * a + kb * b)) a = ka * (Hs - Zs) ^ 2 / (kb * Hs * b) := by
  subst eZs
  have hder : HasDerivAt (fun a ↦ Hs * ka * a / (ka * a + kb * b)) _ a :=
    ((hasDerivAt_id' _).const_mul (Hs * ka)).fun_div (((hasDerivAt_id' _).const_mul ka).add_const (kb * b)) (by positivity)
  rw [hder.deriv]
  field_simp
  ring

/-- The derivative of the steady front height with respect to the top superheat b is −Zs(Hs − Zs)/(Hs·b). -/
theorem height_derivative_in_superheat (Hs a b ka kb Zs : ℝ) (hHs : 0 < Hs) (ha : 0 < a) (hb : 0 < b) (hka : 0 < ka)
    (hkb : 0 < kb) (eZs : Zs = Hs * ka * a / (ka * a + kb * b)) :
    deriv (fun b ↦ Hs * ka * a / (ka * a + kb * b)) b = (-Zs) * (Hs - Zs) / (Hs * b) := by
  subst eZs
  have hder : HasDerivAt (fun b ↦ Hs * ka * a / (ka * a + kb * b)) _ b :=
    (hasDerivAt_const _ (Hs * ka * a)).fun_div (((hasDerivAt_id' _).const_mul kb).const_add (ka * a)) (by positivity)
  rw [hder.deriv]
  field_simp
  ring

/-- When both boundary temperatures rise by dd, so that the undercooling is a − dd and the superheat b + dd, the derivative of the steady front height with respect to dd at dd = 0 is −(Zs(Hs − Zs)/Hs)·(1/a + 1/b). -/
theorem height_derivative_in_common_temperature_rise (Hs a b ka kb Zs : ℝ) (hHs : 0 < Hs) (ha : 0 < a) (hb : 0 < b) (hka : 0 < ka)
    (hkb : 0 < kb) (hne : ka * (a - 0) + kb * (b + 0) ≠ 0)
    (eZs : Zs = Hs * ka * a / (ka * a + kb * b)) :
    deriv (fun dd ↦ Hs * ka * (a - dd) / (ka * (a - dd) + kb * (b + dd))) 0 = (-Zs) * (Hs - Zs) / Hs * (1 / a + 1 / b) := by
  subst eZs
  have hder : HasDerivAt (fun dd ↦ Hs * ka * (a - dd) / (ka * (a - dd) + kb * (b + dd))) _ 0 :=
    (((hasDerivAt_id' _).const_sub a).const_mul (Hs * ka)).fun_div ((((hasDerivAt_id' _).const_sub a).const_mul ka).fun_add (((hasDerivAt_id' _).const_add b).const_mul kb)) (by positivity)
  rw [hder.deriv]
  field_simp
  ring

/-- For a front at height zz + w, the product of the solid and melt thicknesses equals zz(Hs − zz) + (Hs − 2·zz)w − w². -/
theorem layer_thickness_product_expansion (Hs w zz : ℝ) (hHs : 0 < Hs) (hw : 0 < w) (hzz : 0 < zz) :
    (zz + w) * (Hs - zz - w) = zz * (Hs - zz) + (Hs - 2 * zz) * w - w ^ 2 := by
  ring

/-- The derivative of the solid flux minus the melt flux with respect to the front height sf, taken at sf = Zs, is −(ka·a + kb·b)/(Zs(Hs − Zs)). -/
theorem flux_imbalance_derivative_at_steady_height (Hs a b ka kb Zs : ℝ) (hHs : 0 < Hs) (ha : 0 < a) (hb : 0 < b) (hka : 0 < ka)
    (hkb : 0 < kb) (hne : Hs - Zs ≠ 0) (hne1 : Zs * (Hs - Zs) ≠ 0)
    (eZs : Zs = Hs * ka * a / (ka * a + kb * b)) :
    deriv (fun sf ↦ ka * a / sf - kb * b / (Hs - sf)) Zs = (-(ka * a + kb * b)) / (Zs * (Hs - Zs)) := by
  subst eZs
  have hder : HasDerivAt (fun sf ↦ ka * a / sf - kb * b / (Hs - sf)) _ (Hs * ka * a / (ka * a + kb * b)) :=
    ((hasDerivAt_const _ (ka * a)).fun_div (hasDerivAt_id' _) (by positivity)).fun_sub ((hasDerivAt_const _ (kb * b)).fun_div ((hasDerivAt_id' _).const_sub Hs) (by positivity))
  rw [hder.deriv]
  field_simp
  ring

/-- The numerator of Ap²/sf + Bp²/(Hs − sf) − (Ap + Bp)²/Hs over the common denominator Hs·sf·(Hs − sf) equals the expanded square of Ap(Hs − sf) − Bp·sf. -/
theorem bound_excess_numerator_is_expanded_square (sf Hs Ap Bp : ℝ) (hsf : 0 < sf) (hHs : 0 < Hs) (hAp : 0 < Ap) (hBp : 0 < Bp) :
    Ap ^ 2 * Hs * (Hs - sf) + Bp ^ 2 * Hs * sf - (Ap + Bp) ^ 2 * sf * (Hs - sf) = Ap ^ 2 * (Hs - sf) ^ 2 - 2 * Ap * Bp * sf * (Hs - sf) + Bp ^ 2 * sf ^ 2 := by
  ring

/-- The bound Ap²/sf + Bp²/(Hs − sf) on the integral of the squared flux, minus the minimum value (Ap + Bp)²/Hs, equals (Ap(Hs − sf) − Bp·sf)²/(Hs·sf·(Hs − sf)). -/
theorem bound_minus_minimum_as_square_quotient (sf Hs Ap Bp : ℝ) (hsf : 0 < sf) (hHs : 0 < Hs) (hAp : 0 < Ap) (hBp : 0 < Bp)
    (hne : Hs - sf ≠ 0) (hne1 : Hs * sf * (Hs - sf) ≠ 0) :
    Ap ^ 2 / sf + Bp ^ 2 / (Hs - sf) - (Ap + Bp) ^ 2 / Hs = (Ap * (Hs - sf) - Bp * sf) ^ 2 / (Hs * sf * (Hs - sf)) := by
  field_simp
  ring

end SteadyHeightOfTheMeltingFront
